import Mathlib

/-!
# Void fraction and slip in Zivi's model of liquid–vapour flow

A liquid (density rl) and its vapour (density rv) flow steadily in separate regions of a straight channel. Gs is the total mass flux, x the quality (the vapour's share of the mass flow), and t = x/(1−x). With void fraction α (the vapour's share of the area), the mass balances give the mean velocities Gs·x/(rv·α) for the vapour and Gs·(1−x)/(rl·(1−α)) for the liquid. Their quotient is the slip ratio. Within a phase, w is the local axial velocity and u its area average.

Zivi's postulate of minimum kinetic energy flux leads to uniform velocity in each phase and the slip ratio (rl/rv)^(1/3), taken as given here. The symbol sr is any positive slip ratio in the first theorem and Zivi's value in the others. Homogeneous flow has the same Gs and x but equal phase velocities.
-/

open Real

namespace VoidFractionAndSlipInZivi

/-- At the void fraction α = 1/(1 + sr·((1−x)/x)·(rv/rl)), the vapour and liquid velocities from the mass balances have the quotient sr, provided the denominators are nonzero. -/
theorem void_fraction_gives_prescribed_slip_ratio (x rl rv Gs sr : ℝ) (hx : 0 < x) (hrl : 0 < rl) (hrv : 0 < rv) (hGs : 0 < Gs)
    (hsr : 0 < sr)
    (hne : Gs * (1 - x) / (rl * (1 - 1 / (1 + sr * (1 - x) / x * rv / rl))) ≠ 0)
    (hne1 : rv * (1 / (1 + sr * (1 - x) / x * rv / rl)) ≠ 0)
    (hne2 : 1 + sr * (1 - x) / x * rv / rl ≠ 0)
    (hne3 : rl * (1 - 1 / (1 + sr * (1 - x) / x * rv / rl)) ≠ 0) :
    Gs * x / (rv * (1 / (1 + sr * (1 - x) / x * rv / rl))) / (Gs * (1 - x) / (rl * (1 - 1 / (1 + sr * (1 - x) / x * rv / rl)))) = sr := by
  grind

/-- The cube of the local velocity w equals the cube of the mean velocity u, plus the term 3u²(w−u) linear in the deviation, plus the remainder (w−u)²(w+2u). -/
theorem velocity_cube_expansion_about_mean (u w : ℝ) (hu : 0 < u) (hw : 0 < w) :
    w ^ 3 = u ^ 3 + 3 * u ^ 2 * (w - u) + (w - u) ^ 2 * (w + 2 * u) := by
  ring

/-- At fixed sr, the derivative of the Zivi void fraction sr²·x/(1 + (sr²−1)x) with respect to the quality x is sr²/(1 + (sr²−1)x)², where the denominator is nonzero. -/
theorem zivi_void_fraction_derivative_in_quality (x sr : ℝ) (hx : 0 < x) (hsr : 0 < sr) (hne : 1 + (sr ^ 2 - 1) * x ≠ 0)
    (hne1 : (1 + (sr ^ 2 - 1) * x) ^ 2 ≠ 0) :
    deriv (fun x ↦ sr ^ 2 * x / (1 + (sr ^ 2 - 1) * x)) x = sr ^ 2 / (1 + (sr ^ 2 - 1) * x) ^ 2 := by
  have hder : HasDerivAt (fun x ↦ sr ^ 2 * x / (1 + (sr ^ 2 - 1) * x)) _ x :=
    ((hasDerivAt_id' _).const_mul (sr ^ 2)).fun_div (((hasDerivAt_id' _).const_mul (sr ^ 2 - 1)).const_add 1) hne
  rw [hder.deriv]
  ring

/-- The homogeneous void fraction sr³·t/(1 + sr³·t) minus the Zivi void fraction sr²·t/(1 + sr²·t) equals sr²(sr−1)/(sr³ + sr² + 1/t + sr⁵·t). -/
theorem homogeneous_minus_zivi_void_fraction (sr t : ℝ) (hsr : 0 < sr) (ht : 0 < t) :
    sr ^ 3 * t / (1 + sr ^ 3 * t) - sr ^ 2 * t / (1 + sr ^ 2 * t) = sr ^ 2 * (sr - 1) / (sr ^ 3 + sr ^ 2 + 1 / t + sr ^ 5 * t) := by
  field_simp
  ring

/-- In units of Gs²/rl, the momentum flux (1 + (sr²−1)x)(1 + (sr−1)x) of the Zivi flow at quality x, minus its value 1 for pure liquid, equals (sr−1)·x·(sr + 2 + (sr²−1)x). -/
theorem zivi_momentum_flux_change_factored (x sr : ℝ) (hx : 0 < x) (hsr : 0 < sr) :
    (1 + (sr ^ 2 - 1) * x) * (1 + (sr - 1) * x) - 1 = (sr - 1) * x * (sr + 2 + (sr ^ 2 - 1) * x) := by
  ring

end VoidFractionAndSlipInZivi
